import Mathlib

/-!
# Charge sharing between two capacitors in a global-shutter pixel

A pixel stores a frame on two grounded, linear, leak-free capacitors with positive capacitances ca and cb. The capacitor cb samples the reset level Vr with thermal error n2, and ca samples the signal level Vs with thermal error n1. A noiseless column low-pass filter with unit dc gain reads the voltage on cb, first giving Vr + n2. A resistive switch then joins the capacitors, conserving their total charge Q = ca(Vs + n1) + cb(Vr + n2), and after settling the column reads cb again. The output Dx is the first reading minus the second.

The symbol u is the voltage on cb minus the voltage on ca, which fluctuates through the switch's Johnson noise. In the theorem on Dx, u is this difference after the column filter. The ratio g = ca/(ca + cb) is the gain.
-/

open Real

namespace ChargeSharingBetweenTwoCapacitorsIn

/-- With voltage Q/(ca + cb) + ca·u/(ca + cb) on cb and a voltage lower by u on ca, the charges on the two capacitors add up to Q. -/
theorem capacitor_voltages_carry_total_charge (ca cb Q u : ℝ) (hca : 0 < ca) (hcb : 0 < cb) :
    ca * (Q / (ca + cb) + ca * u / (ca + cb) - u) + cb * (Q / (ca + cb) + ca * u / (ca + cb)) = Q := by
  field_simp
  ring

/-- At total charge Q and voltage difference u, the energy stored on the two capacitors is Q²/(2(ca + cb)) plus half the series capacitance ca·cb/(ca + cb) times u². -/
theorem stored_energy_splits_into_charge_and_difference_terms (ca cb Q u : ℝ) (hca : 0 < ca) (hcb : 0 < cb) :
    ca * (Q / (ca + cb) + ca * u / (ca + cb) - u) ^ 2 / 2 + cb * (Q / (ca + cb) + ca * u / (ca + cb)) ^ 2 / 2 = Q ^ 2 / (2 * (ca + cb)) + ca * cb / (ca + cb) * u ^ 2 / 2 := by
  field_simp
  ring

/-- If the output Dx is the first reading Vr + n2 minus the second reading (ca(Vs + n1) + cb(Vr + n2) + ca·u)/(ca + cb), then it equals the gain ca/(ca + cb) times Vr − Vs + n2 − n1 − u. -/
theorem output_eq_gain_times_signal_plus_errors (ca cb u Vr Vs n1 n2 Dx : ℝ) (hca : 0 < ca) (hcb : 0 < cb)
    (eDx : Dx = Vr + n2 - (ca * (Vs + n1) + cb * (Vr + n2)) / (ca + cb) - ca * u / (ca + cb)) :
    Dx = ca / (ca + cb) * (Vr - Vs + n2 - n1 - u) := by
  subst eDx
  field_simp
  ring

/-- With the gain g = ca/(ca + cb), the sum 1/ca + 1/cb equals 1/((ca + cb)·g·(1 − g)), where this denominator is taken to be nonzero. -/
theorem reciprocal_capacitance_sum_in_terms_of_total_and_gain (ca cb : ℝ) (hca : 0 < ca) (hcb : 0 < cb)
    (hne : (ca + cb) * (ca / (ca + cb)) * (1 - ca / (ca + cb)) ≠ 0) :
    1 / ca + 1 / cb = 1 / ((ca + cb) * (ca / (ca + cb)) * (1 - ca / (ca + cb))) := by
  grind

end ChargeSharingBetweenTwoCapacitorsIn
